import Mathlib

/-!
# Hole depth after an electron collision in a silicon anode

An electron that has tunnelled through a gate oxide arrives in the conduction band of an n⁺ poly-Si anode and collides with a valence electron, which leaves a hole behind. The two electrons share the available energy, with none exchanged with phonons. If they end at energies ε₁ and ε₂, the hole lies at the depth ee + (vv + gg) + vv − ε₁ − ε₂ below the valence band edge.

Here vv is the energy of the valence band edge, gg the band gap, and vv + gg the energy of the conduction band edge. The arriving electron has the energy ee above the conduction band edge. At an inverted surface, dd is the depth of the Fermi level below the valence band edge. At a degenerate n-type surface, nn is the height of the Fermi level above the conduction band edge.
-/

open Real

namespace HoleDepthAfterAnElectronCollision

/-- If both electrons end at the conduction band edge, the depth of the hole is the arriving electron's energy above that edge minus the band gap. -/
theorem hole_depth_both_at_conduction_edge (ee gg vv : ℝ) (hee : 0 < ee) (hgg : 0 < gg) (hvv : 0 < vv) :
    ee + (vv + gg) + vv - 2 * (vv + gg) = ee - gg := by
  ring

/-- If one electron ends at the conduction band edge and the other at the Fermi level of an inverted surface, the depth of the hole is ee + dd. -/
theorem hole_depth_one_at_conduction_edge_one_at_fermi_level (ee gg dd vv : ℝ) (hee : 0 < ee) (hgg : 0 < gg) (hdd : 0 < dd) (hvv : 0 < vv) :
    ee + (vv + gg) + vv - (vv + gg) - (vv - dd) = ee + dd := by
  ring

/-- If both electrons end at the Fermi level of an inverted surface, the depth of the hole is ee + gg + 2·dd. -/
theorem hole_depth_both_at_fermi_level_inverted (ee gg dd vv : ℝ) (hee : 0 < ee) (hgg : 0 < gg) (hdd : 0 < dd) (hvv : 0 < vv) :
    ee + (vv + gg) + vv - 2 * (vv - dd) = ee + gg + 2 * dd := by
  ring

/-- If both electrons end at the Fermi level of a degenerate n-type surface, the depth of the hole is ee − gg − 2·nn. -/
theorem hole_depth_both_at_fermi_level_n_type (ee gg vv nn : ℝ) (hee : 0 < ee) (hgg : 0 < gg) (hvv : 0 < vv) (hnn : 0 < nn) :
    ee + (vv + gg) + vv - 2 * (vv + gg + nn) = ee - gg - 2 * nn := by
  ring

end HoleDepthAfterAnElectronCollision
